import Mathlib

/-!
# Conversion gradient and edge noise in a photoresist

In a photoresist, light converts photoacid generators into acid. The hits on each generator follow a Poisson law, independently of the other generators, and the first hit converts it. With a mean of u hits per generator, the converted fraction is therefore 1 − e⁻ᵘ. The number of generators in the averaging volume is fixed.

The position x is measured from the feature edge at x = 0 and points towards the bright side. The mean number of hits per generator at x is q·exp(s·x), where q is its value at the edge and s is the log-slope of the image, that is, the derivative of the logarithm of this mean number with respect to x. In the second theorem, u is the mean number of hits per generator at the edge.
-/

open Real

namespace ConversionGradientAndEdgeNoiseIn

/-- At a position x on the bright side of the edge, the derivative of the converted fraction with respect to x is the log-slope s times the local mean number of hits per generator times the local unconverted fraction. -/
theorem deriv_converted_fraction_wrt_position (q s x : ℝ) (hq : 0 < q) (hs : 0 < s) (hx : 0 < x) :
    deriv (fun x ↦ 1 - exp ((-q) * exp (s * x))) x = s * q * exp (s * x) * exp ((-q) * exp (s * x)) := by
  have hder : HasDerivAt (fun x ↦ 1 - exp ((-q) * exp (s * x))) _ x :=
    (((hasDerivAt_id' _).const_mul s).exp.const_mul (-q)).exp.const_sub 1
  rw [hder.deriv]
  ring

/-- The conversion variance per generator at the edge, (1 − e⁻ᵘ)e⁻ᵘ, divided by the square of u·e⁻ᵘ, equals (eᵘ − 1)/u². Here u·e⁻ᵘ is the gradient of the converted fraction at the edge divided by the log-slope. -/
theorem conversion_variance_div_sq_scaled_gradient (u : ℝ) (hu : 0 < u) :
    (1 - exp (-u)) * exp (-u) / (u * exp (-u)) ^ 2 = (exp u - 1) / u ^ 2 := by
  simp only [Real.exp_add, Real.exp_sub, Real.exp_neg]
  field_simp

end ConversionGradientAndEdgeNoiseIn
